import Mathlib

/-!
# Single-stop dead-time correction in time-of-flight SIMS: variance identities

In time-of-flight SIMS, each primary pulse sends ions of one mass to the detector within a window shorter than its dead time. The detector is live when the window opens and no other events occur, so a pulse registers at most one count. Pulses are independent, arrivals are Poisson distributed with the same mean in every pulse, and each ion would independently trigger a live detector with a fixed probability.

The symbol x is the mean number of detectable ions per pulse, that is, ions that would trigger a live detector. The symbol u is the probability that a pulse registers a count: u = 1 − exp(−x), and exp(−x) is the probability of an empty pulse. The dead-time correction is the inverse relation x = −log(1 − u), with log the natural logarithm. Its derivative is taken with respect to u, and that of 1 − exp(−x) with respect to x.
-/

open Real

namespace SingleStopDeadTimeCorrectionIn

/-- For u > 0, the squared deviations of the counts 1 and 0 from the mean u, weighted by their probabilities u and 1 − u, add up to u(1 − u). This sum is the variance of the count in one pulse. -/
theorem single_pulse_count_variance (u : ℝ) (hu : 0 < u) :
    u * (1 - u) ^ 2 + (1 - u) * u ^ 2 = u * (1 - u) := by
  ring

/-- For u > 0 and u ≠ 1, the squared derivative of the correction −log(1 − u) with respect to u, multiplied by the single-pulse variance u(1 − u), equals u/(1 − u). -/
theorem correction_slope_sq_mul_count_variance_eq_odds (u : ℝ) (hu : 0 < u) (hne : 1 - u ≠ 0) :
    (deriv (fun u ↦ -log (1 - u)) u) ^ 2 * u * (1 - u) = u / (1 - u) := by
  have hder : HasDerivAt (fun u ↦ -log (1 - u)) _ u :=
    (((hasDerivAt_id' _).const_sub 1).log hne).fun_neg
  rw [hder.deriv]
  field_simp

/-- For x > 0, the probability 1 − exp(−x) of a count divided by the probability exp(−x) of an empty pulse equals exp(x) − 1. -/
theorem count_odds_eq_exp_sub_one (x : ℝ) (hx : 0 < x) :
    (1 - exp (-x)) / exp (-x) = exp x - 1 := by
  simp only [Real.exp_add, Real.exp_sub, Real.exp_neg]
  field_simp

/-- For x > 0 and nonzero denominators, the Fisher information per pulse, written as the squared derivative of the count probability 1 − exp(−x) with respect to x divided by (1 − exp(−x)) exp(−x), equals 1/(exp(x) − 1). -/
theorem fisher_information_per_pulse_eq_inv_exp_sub_one (x : ℝ) (hx : 0 < x) (hne : (1 - exp (-x)) * exp (-x) ≠ 0) (hne1 : exp x - 1 ≠ 0) :
    (deriv (fun x ↦ 1 - exp (-x)) x) ^ 2 / ((1 - exp (-x)) * exp (-x)) = 1 / (exp x - 1) := by
  have hder : HasDerivAt (fun x ↦ 1 - exp (-x)) _ x :=
    (hasDerivAt_id' _).fun_neg.exp.const_sub 1
  rw [hder.deriv]
  simp only [Real.exp_add, Real.exp_sub, Real.exp_neg]
  field_simp

end SingleStopDeadTimeCorrectionIn
